import Mathlib

/-!
# Dispersion coefficients in the Tkatchenko–Scheffler model

Two isotropic atomic sites A and B attract with energy −C_AB/R⁶ at separation R (atomic units). Each has a one-pole polarisability, with static values p and q and excitation frequencies w1 and w2 for A and B respectively. The Casimir–Polder integral then gives C_AB = 3·p·q·w1·w2/(2(w1 + w2)), C_AA = 3p²·w1/4 and C_BB = 3q²·w2/4. The combination rule reads C_AB = 2·C_AA·C_BB/((q/p)·C_AA + (p/q)·C_BB).

The model postulates that the environment multiplies the polarisabilities by the Hirshfeld volume ratios g1 (A) and g2 (B) and leaves the frequencies unchanged. In the scaling theorem, p and q are the free-atom polarisabilities, and k1 and k2 are the free-atom values of C_AA and C_BB.

With y = ln(w1/w2), the ratio ρ = C_AB/√(C_AA·C_BB) equals 1/cosh(y/2). All variables are taken positive.
-/

open Real

namespace DispersionCoefficientsInTheTkatchenkoScheffler

/-- With the one-pole like-pair coefficients C_AA = 3p²·w1/4 and C_BB = 3q²·w2/4, the combination rule gives the one-pole mixed coefficient 3·p·q·w1·w2/(2(w1 + w2)). -/
theorem combination_rule_eq_one_pole_mixed_coefficient (p q w1 w2 : ℝ) (hp : 0 < p) (hq : 0 < q) (hw1 : 0 < w1) (hw2 : 0 < w2) :
    2 * (3 * p ^ 2 * w1 / 4) * (3 * q ^ 2 * w2 / 4) / (q / p * (3 * p ^ 2 * w1 / 4) + p / q * (3 * q ^ 2 * w2 / 4)) = 3 * p * q * w1 * w2 / (2 * (w1 + w2)) := by
  field_simp
  ring

/-- When the free-atom polarisabilities are multiplied by g1 and g2, and the like-pair coefficients by g1² and g2², the combination rule gives g1·g2 times its free-atom value. -/
theorem combination_rule_scales_by_product_of_volume_ratios (p q g1 g2 k1 k2 : ℝ) (hp : 0 < p) (hq : 0 < q) (hg1 : 0 < g1) (hg2 : 0 < g2)
    (hk1 : 0 < k1) (hk2 : 0 < k2) :
    2 * (g1 ^ 2 * k1) * (g2 ^ 2 * k2) / (g2 * q / (g1 * p) * g1 ^ 2 * k1 + g1 * p / (g2 * q) * g2 ^ 2 * k2) = g1 * g2 * 2 * k1 * k2 / (q / p * k1 + p / q * k2) := by
  field_simp

/-- For a positive logarithmic frequency ratio y, the derivative of ln ρ = ln(1/cosh(y/2)) with respect to y is −tanh(y/2)/2. -/
theorem deriv_log_coefficient_ratio_wrt_log_frequency_ratio (y : ℝ) (hy : 0 < y) :
    deriv (fun y ↦ log (1 / cosh (y / 2))) y = (-tanh (y / 2)) / 2 := by
  have hder : HasDerivAt (fun y ↦ log (1 / cosh (y / 2))) _ y :=
    ((hasDerivAt_const _ 1).fun_div ((hasDerivAt_id' _).div_const 2).cosh (by positivity)).log (by positivity)
  rw [hder.deriv]
  simp only [Real.sinh_eq, Real.cosh_eq, Real.tanh_eq_sinh_div_cosh]
  field_simp
  ring

end DispersionCoefficientsInTheTkatchenkoScheffler
